import Mathlib

/-!
# Equilibrium-limited volatilisation of solids: exhaust balance and pressure exponent of the selectivity

A solid M is volatilised by an etchant gas, M(s) + a X(g) → b P(g), in a steady flow of ideal gases with equilibrated exhaust. Pressures are divided by the standard pressure. The feed brings Nf molecules per unit time, with etchant fraction y and etchant partial pressure p; the total pressure is p/y. The fraction x of the etchant reacts, removing nrem = x·y·Nf/a formula units per unit time. The exhaust flow is Nout = Nf + (b − a)·nrem, with product and etchant partial pressures pPout and pXout. Dgen = 1 − kap·x, where kap = (1 − b/a)·y. Two solids etched in separate runs have coefficients a1, b1 and a2, b2 and equilibrium constants Kp1, Kp2; their selectivity is the ratio of etch rates, first over second. In the last theorem, p is instead the total product pressure.
-/

open Real

namespace EquilibriumLimitedVolatilisationOfSolidsExhaust

/-- The exhaust flow, which is the feed flow plus b − a molecules per formula unit removed, equals the feed flow times Dgen = 1 − (1 − b/a)·y·x. -/
theorem exhaust_flow_eq_feed_flow_mul_factor (a b Nf x y Dgen nrem Nout : ℝ) (ha : 0 < a) (hb : 0 < b) (hNf : 0 < Nf) (hx : 0 < x)
    (hy : 0 < y) (eDgen : Dgen = 1 - (1 - b / a) * y * x) (enrem : nrem = x * y * Nf / a)
    (eNout : Nout = Nf + (b - a) * nrem) :
    Nout = Nf * Dgen := by
  subst eNout enrem eDgen
  field_simp
  ring

/-- The partial pressure of the product in the exhaust, the total pressure times the product's share of the flow, equals x·p/((a/b)·Dgen). -/
theorem exhaust_product_pressure_from_conversion (a b p Nf x y Dgen nrem Nout pPout : ℝ) (ha : 0 < a) (hb : 0 < b) (hp : 0 < p)
    (hNf : 0 < Nf) (hx : 0 < x) (hy : 0 < y) (hne : Nout ≠ 0) (hne1 : a / b * Dgen ≠ 0)
    (eDgen : Dgen = 1 - (1 - b / a) * y * x) (enrem : nrem = x * y * Nf / a)
    (eNout : Nout = Nf + (b - a) * nrem) (epPout : pPout = p / y * b * nrem / Nout) :
    pPout = x * p / (a / b * Dgen) := by
  subst epPout eNout enrem eDgen
  field_simp
  ring

/-- The partial pressure of the unreacted etchant in the exhaust, the total pressure times its share of the flow, equals (1 − x)·p/Dgen. -/
theorem exhaust_etchant_pressure_from_conversion (a b p Nf x y Dgen nrem Nout pXout : ℝ) (ha : 0 < a) (hb : 0 < b) (hp : 0 < p)
    (hNf : 0 < Nf) (hx : 0 < x) (hy : 0 < y) (hne : Nout ≠ 0) (hne1 : Dgen ≠ 0)
    (eDgen : Dgen = 1 - (1 - b / a) * y * x) (enrem : nrem = x * y * Nf / a)
    (eNout : Nout = Nf + (b - a) * nrem)
    (epXout : pXout = p / y * (y * Nf - a * nrem) / Nout) :
    pXout = (1 - x) * p / Dgen := by
  subst epXout eNout enrem eDgen
  field_simp
  ring

/-- The expression (ln Kp1 + a1·ln p)/b1 − (ln Kp2 + a2·ln p)/b2 is the logarithm of the low-conversion selectivity up to a constant independent of pressure. Its derivative with respect to the etchant pressure p, multiplied by p, equals a1/b1 − a2/b2. -/
theorem log_selectivity_pressure_slope_eq_stoichiometric_difference (a1 b1 a2 b2 Kp1 Kp2 p : ℝ) (ha1 : 0 < a1) (hb1 : 0 < b1) (ha2 : 0 < a2) (hb2 : 0 < b2)
    (hKp1 : 0 < Kp1) (hKp2 : 0 < Kp2) (hp : 0 < p) :
    p * deriv (fun p ↦ (log Kp1 + a1 * log p) / b1 - (log Kp2 + a2 * log p) / b2) p = a1 / b1 - a2 / b2 := by
  have hder : HasDerivAt (fun p ↦ (log Kp1 + a1 * log p) / b1 - (log Kp2 + a2 * log p) / b2) _ p :=
    (((((hasDerivAt_id' _).log (by positivity)).const_mul a1).const_add (log Kp1)).div_const b1).fun_sub (((((hasDerivAt_id' _).log (by positivity)).const_mul a2).const_add (log Kp2)).div_const b2)
  rw [hder.deriv]
  field_simp

/-- For positive kap and positive x ≠ 1, the ratio (1 − kap·x)/(1 − x) of the etchant pressure in the feed to that in the exhaust has the derivative (1 − kap)/(1 − x)² with respect to the conversion x. -/
theorem deriv_feed_to_exhaust_etchant_pressure_ratio (x kap : ℝ) (hx : 0 < x) (hkap : 0 < kap) (hne : 1 - x ≠ 0) (hne1 : (1 - x) ^ 2 ≠ 0) :
    deriv (fun x ↦ (1 - kap * x) / (1 - x)) x = (1 - kap) / (1 - x) ^ 2 := by
  have hder : HasDerivAt (fun x ↦ (1 - kap * x) / (1 - x)) _ x :=
    (((hasDerivAt_id' _).const_mul kap).const_sub 1).fun_div ((hasDerivAt_id' _).const_sub 1) hne
  rw [hder.deriv]
  ring

/-- When two products share the total product pressure p in the ratio 1 : 2, as SiF₄ and H₂O do when SiO₂ reacts with dry HF, their mass-action product (p/3)·(2p/3)² multiplied by 27/4 equals p³. -/
theorem one_to_two_product_pressures_give_factor_27_over_4 (p : ℝ) (hp : 0 < p) :
    p / 3 * (2 * p / 3) ^ 2 * 27 / 4 = p ^ 3 := by
  ring

end EquilibriumLimitedVolatilisationOfSolidsExhaust
